import Mathlib

/-!
# Occupation and frequency response of defect states in a p-i-n diode

Defect states in the i-layer of a p-i-n diode exchange electrons with the conduction band alone. The electrons in the band are non-degenerate, and the degeneracy factor of the states is 1. At a given position, eta is the energy of the conduction band edge above the Fermi level, and dep is the depth of a state below the band edge, both divided by kT. The equilibrium occupation focc is the capture rate divided by the sum of capture and emission rates, which are proportional to exp(−eta) and exp(−dep).

A small alternating voltage modulates the occupation. Here y is the angular frequency divided by the capture rate of an empty state at that position. For a density of states that varies little over a few kT, arctan y / y is the in-phase response of all states at the position, relative to its low-frequency limit.
-/

open Real

namespace OccupationAndFrequencyResponseOfDefect

/-- At a fixed position, the derivative of the equilibrium occupation with respect to the depth of the state in units of kT is focc (1 − focc). -/
theorem deriv_occupation_wrt_depth (eta dep focc : ℝ) (heta : 0 < eta) (hdep : 0 < dep)
    (efocc : focc = exp (-eta) / (exp (-eta) + exp (-dep))) :
    deriv (fun dep ↦ exp (-eta) / (exp (-eta) + exp (-dep))) dep = focc * (1 - focc) := by
  subst efocc
  have hder : HasDerivAt (fun dep ↦ exp (-eta) / (exp (-eta) + exp (-dep))) _ dep :=
    (hasDerivAt_const _ (exp (-eta))).fun_div ((hasDerivAt_id' _).fun_neg.exp.const_add (exp (-eta))) (by positivity)
  rw [hder.deriv]
  field_simp
  ring

/-- The derivative of the in-phase response arctan y / y with respect to y, multiplied by −y, equals arctan y / y − 1/(1 + y²). -/
theorem neg_y_mul_deriv_in_phase_response (y : ℝ) (hy : 0 < y) :
    (-y) * deriv (fun y ↦ arctan y / y) y = arctan y / y - 1 / (1 + y ^ 2) := by
  have hder : HasDerivAt (fun y ↦ arctan y / y) _ y :=
    (hasDerivAt_id' _).arctan.fun_div (hasDerivAt_id' _) (by positivity)
  rw [hder.deriv]
  field_simp
  ring

end OccupationAndFrequencyResponseOfDefect
